import Mathlib

/-!
# Tangent and chord of the inverse temperature across a hot reacting gas layer

1,1-Dimethylhydrazine diffuses through a stagnant gas layer towards a hot nitride susceptor and decomposes with the Arrhenius rate constant k = A exp(−E/RT). The temperature falls linearly with the distance y from the surface, T(y) = Ts − ΔT·y/d, where Ts is the surface temperature, Td the temperature at the outer edge, ΔT = Ts − Td, and d the layer thickness. Replacing 1/T by its tangent at the surface, or by its chord between the two edges, makes k exponential in y. The theorems concern these two replacements.

In the derivative theorem, a is Ts, g is the temperature drop ΔT, u is the thickness d, and y is the distance from the surface. In the other two, T1 is Ts, T2 is the local temperature T, and T3 is Td. All temperatures are absolute; a, g, u, T1, T2 and T3 are positive.
-/

open Real

namespace TangentAndChordOfTheInverse

/-- For the linear temperature profile T(y) = Ts − ΔT·y/d, the derivative of 1/T with respect to y at the surface y = 0 is ΔT/(d·Ts²). -/
theorem inverse_temperature_derivative_at_surface (a g u : ℝ) (ha : 0 < a) (hg : 0 < g) (hu : 0 < u) (hne : a - g * 0 / u ≠ 0) :
    deriv (fun y ↦ 1 / (a - g * y / u)) 0 = g / (u * a ^ 2) := by
  have hder : HasDerivAt (fun y ↦ 1 / (a - g * y / u)) _ 0 :=
    (hasDerivAt_const _ 1).fun_div ((((hasDerivAt_id' _).const_mul g).div_const u).const_sub a) (by positivity)
  rw [hder.deriv]
  ring

/-- The inverse temperature 1/T minus its tangent at the surface temperature, 1/Ts + (Ts − T)/Ts², equals (Ts − T)²/(T·Ts²). -/
theorem inverse_temperature_minus_tangent (T1 T2 : ℝ) (hT1 : 0 < T1) (hT2 : 0 < T2) :
    1 / T2 - 1 / T1 - (T1 - T2) / T1 ^ 2 = (T1 - T2) ^ 2 / (T2 * T1 ^ 2) := by
  field_simp

/-- The chord of 1/T between the surface and outer-edge temperatures, 1/Ts + (Ts − T)/(Ts·Td), minus 1/T itself equals (Ts − T)(T − Td)/(Ts·Td·T). -/
theorem chord_minus_inverse_temperature (T1 T2 T3 : ℝ) (hT1 : 0 < T1) (hT2 : 0 < T2) (hT3 : 0 < T3) :
    1 / T1 + (T1 - T2) / (T1 * T3) - 1 / T2 = (T1 - T2) * (T2 - T3) / (T1 * T3 * T2) := by
  field_simp
  ring

end TangentAndChordOfTheInverse
